import Mathlib

/-!
# Grain boundary mobility, curvature-driven growth and elastic energy of cubic grains

A grain boundary moves by thermally activated jumps of length bs, with attempt frequency nus, atomic volume Oms and thermal energy kTs. A driving pressure Ps changes the barrier Qs to Qs − bt·Ps·Oms forward and Qs + (1 − bt)·Ps·Oms backward. The velocity is bs times the net jump rate; the mobility is its Ps-derivative at zero. Further, y = 1/kT, Hs is the activation enthalpy, and Ss the activation entropy divided by Boltzmann's constant.

In a columnar film, a grain has ns sides of mobility Ms and energy gs per area, meeting at angles 2π/3 and moving inward at Ms·gs times their curvature.

A cubic grain with elastic constants k11, k12, k44 has equal biaxial in-plane strain es and strain es + et along the film normal. Comments write K = k11 + 2·k12, and C for the coefficient of et²/2 in the elastic energy density.
-/

open Real

namespace GrainBoundaryMobilityCurvatureDrivenGrowth

/-- The derivative of the boundary velocity with respect to the driving pressure, at zero pressure, is the Turnbull mobility bs·nus·Oms·exp(−Qs/kTs)/kTs, which does not depend on bt. -/
theorem velocity_slope_eq_turnbull_mobility (bt bs nus Oms Qs kTs : ℝ) (hbt : 0 < bt) (hbs : 0 < bs) (hnus : 0 < nus)
    (hOms : 0 < Oms) (hQs : 0 < Qs) (hkTs : 0 < kTs) :
    deriv (fun Ps ↦ bs * nus * (exp ((-(Qs - bt * Ps * Oms)) / kTs) - exp ((-(Qs + (1 - bt) * Ps * Oms)) / kTs))) 0 = bs * nus * Oms * exp ((-Qs) / kTs) / kTs := by
  have hder : HasDerivAt (fun Ps ↦ bs * nus * (exp ((-(Qs - bt * Ps * Oms)) / kTs) - exp ((-(Qs + (1 - bt) * Ps * Oms)) / kTs))) _ 0 :=
    ((((((hasDerivAt_id' _).const_mul bt).mul_const Oms).const_sub Qs).fun_neg.div_const kTs).exp.fun_sub (((((hasDerivAt_id' _).const_mul (1 - bt)).mul_const Oms).const_add Qs).fun_neg.div_const kTs).exp).const_mul (bs * nus)
  rw [hder.deriv]
  ring

/-- The derivative of the boundary velocity with respect to the driving pressure, at zero pressure, equals D·Oms/(bs·kTs), where D = bs²·nus·exp(−Qs/kTs) is the cross-boundary diffusivity. -/
theorem mobility_in_terms_of_cross_boundary_diffusivity (bt bs nus Oms Qs kTs : ℝ) (hbt : 0 < bt) (hbs : 0 < bs) (hnus : 0 < nus)
    (hOms : 0 < Oms) (hQs : 0 < Qs) (hkTs : 0 < kTs) :
    deriv (fun Ps ↦ bs * nus * (exp ((-(Qs - bt * Ps * Oms)) / kTs) - exp ((-(Qs + (1 - bt) * Ps * Oms)) / kTs))) 0 = bs ^ 2 * nus * exp ((-Qs) / kTs) * Oms / (bs * kTs) := by
  have hder : HasDerivAt (fun Ps ↦ bs * nus * (exp ((-(Qs - bt * Ps * Oms)) / kTs) - exp ((-(Qs + (1 - bt) * Ps * Oms)) / kTs))) _ 0 :=
    ((((((hasDerivAt_id' _).const_mul bt).mul_const Oms).const_sub Qs).fun_neg.div_const kTs).exp.fun_sub (((((hasDerivAt_id' _).const_mul (1 - bt)).mul_const Oms).const_add Qs).fun_neg.div_const kTs).exp).const_mul (bs * nus)
  rw [hder.deriv]
  field_simp
  ring

/-- For the mobility M = bs·nus·Oms·y·exp(Ss − Hs·y), with bs, nus, Oms, Hs and Ss independent of temperature, the apparent activation energy −d(ln M)/dy is Hs − 1/y, that is, Hs − kT. -/
theorem apparent_activation_energy_eq_enthalpy_sub_thermal_energy (y bs nus Oms Hs Ss : ℝ) (hy : 0 < y) (hbs : 0 < bs) (hnus : 0 < nus) (hOms : 0 < Oms)
    (hHs : 0 < Hs) (hSs : 0 < Ss) :
    -deriv (fun y ↦ log (bs * nus * Oms * y * exp (Ss - Hs * y))) y = Hs - 1 / y := by
  have hder : HasDerivAt (fun y ↦ log (bs * nus * Oms * y * exp (Ss - Hs * y))) _ y :=
    (((hasDerivAt_id' _).const_mul (bs * nus * Oms)).fun_mul (((hasDerivAt_id' _).const_mul Hs).const_sub Ss).exp).log (by positivity)
  rw [hder.deriv]
  field_simp
  ring

/-- The product of −Ms·gs and the total turning angle of a grain's sides, written as ns·(2π/3 − (ns − 2)π/ns), equals the von Neumann–Mullins rate of area change (π/3)·Ms·gs·(ns − 6). -/
theorem von_neumann_mullins_rate_from_total_turning (ns gs Ms : ℝ) (hns : 0 < ns) (hgs : 0 < gs) (hMs : 0 < Ms) :
    (-Ms) * gs * ns * (2 * π / 3 - (ns - 2) * π / ns) = π / 3 * Ms * gs * (ns - 6) := by
  field_simp
  ring

/-- For [001] along the film normal, with diagonal strains es, es and es + et and no shear, the elastic energy density equals (3/2)·K·es² + K·es·et + C·et²/2 with C = k11. -/
theorem elastic_energy_density_001 (es et k11 k12 : ℝ) (hk11 : 0 < k11) (hk12 : 0 < k12) :
    k11 / 2 * (2 * es ^ 2 + (es + et) ^ 2) + k12 * (es ^ 2 + 2 * es * (es + et)) = 3 / 2 * (k11 + 2 * k12) * es ^ 2 + (k11 + 2 * k12) * es * et + k11 * et ^ 2 / 2 := by
  ring

/-- For [111] along the film normal, with diagonal strains es + et/3 and off-diagonal strains et/3 in the cube axes, the elastic energy density equals (3/2)·K·es² + K·es·et + C·et²/2 with C = (K + 4·k44)/3. -/
theorem elastic_energy_density_111 (es et k11 k12 k44 : ℝ) (hk11 : 0 < k11) (hk12 : 0 < k12) (hk44 : 0 < k44) :
    3 * k11 / 2 * (es + et / 3) ^ 2 + 3 * k12 * (es + et / 3) ^ 2 + 6 * k44 * (et / 3) ^ 2 = 3 / 2 * (k11 + 2 * k12) * es ^ 2 + (k11 + 2 * k12) * es * et + (k11 + 2 * k12 + 4 * k44) / 3 * et ^ 2 / 2 := by
  ring

/-- With the [001] value C = k11, the expression (K/2)(3 − K/C) for the biaxial modulus equals K·(k11 − k12)/k11. -/
theorem biaxial_modulus_001 (k11 k12 : ℝ) (hk11 : 0 < k11) (hk12 : 0 < k12) :
    (k11 + 2 * k12) / 2 * (3 - (k11 + 2 * k12) / k11) = (k11 + 2 * k12) * (k11 - k12) / k11 := by
  field_simp
  ring

/-- With the [111] value C = (K + 4·k44)/3, the expression (K/2)(3 − K/C) for the biaxial modulus equals 6·K·k44/(K + 4·k44). -/
theorem biaxial_modulus_111 (k11 k12 k44 : ℝ) (hk11 : 0 < k11) (hk12 : 0 < k12) (hk44 : 0 < k44) :
    (k11 + 2 * k12) / 2 * (3 - 3 * (k11 + 2 * k12) / (k11 + 2 * k12 + 4 * k44)) = 6 * (k11 + 2 * k12) * k44 / (k11 + 2 * k12 + 4 * k44) := by
  field_simp
  ring

/-- The stiffness C along the film normal for [111] minus that for [001] equals (2/3)(2·k44 − k11 + k12). -/
theorem normal_stiffness_111_sub_001 (k11 k12 k44 : ℝ) (hk11 : 0 < k11) (hk12 : 0 < k12) (hk44 : 0 < k44) :
    (k11 + 2 * k12 + 4 * k44) / 3 - k11 = 2 / 3 * (2 * k44 - k11 + k12) := by
  ring

end GrainBoundaryMobilityCurvatureDrivenGrowth
